import Mathlib

/-!
# A cylinder over a grounded plane: identities for the image-charge potential

A long conducting cylinder lies parallel to an infinite grounded plane in a uniform, charge-free dielectric of permittivity ε. The coordinate x is horizontal and y is the height above the plane. The field is represented by a filament of charge λ per unit length at (0, s) and its image −λ at (0, −s). The potential is (λ/2πε) ln(r₋/r₊), where r₊² = x² + (y − s)² and r₋² = x² + (y + s)². On an equipotential, u = ln(r₋/r₊) is constant.

The cylinder's diameter p equals the thickness of the wire it models, and q is the gap between its lowest point and the plane. Its radius is therefore p/2 and its centre is at height q + p/2. Its surface is an equipotential when s² = (q + p/2)² − (p/2)².
-/

open Real

namespace ACylinderOverAGroundedPlane

/-- For x > 0 and s > 0, the potential of the filament and its image, in units of λ/(2πε), has derivative 2s/(x² + s²) with respect to y on the plane y = 0. -/
theorem potential_vertical_derivative_on_plane (x s : ℝ) (hx : 0 < x) (hs : 0 < s) (hne : x ^ 2 + (0 - s) ^ 2 ≠ 0) :
    deriv (fun y ↦ log ((x ^ 2 + (y + s) ^ 2) / (x ^ 2 + (y - s) ^ 2)) / 2) 0 = 2 * s / (x ^ 2 + s ^ 2) := by
  have hder : HasDerivAt (fun y ↦ log ((x ^ 2 + (y + s) ^ 2) / (x ^ 2 + (y - s) ^ 2)) / 2) _ 0 :=
    ((((((hasDerivAt_id' _).add_const s).fun_pow 2).const_add (x ^ 2)).fun_div ((((hasDerivAt_id' _).sub_const s).fun_pow 2).const_add (x ^ 2)) (by positivity)).log (by positivity)).div_const 2
  rw [hder.deriv]
  field_simp
  ring

/-- For positive x, y, s and u, the difference exp(2u)·r₊² − r₋², whose vanishing defines an equipotential, equals (exp(2u) − 1)(x² + y² + s²) − 2ys(exp(2u) + 1). -/
theorem equipotential_equation_collected_terms (x y s u : ℝ) (hx : 0 < x) (hy : 0 < y) (hs : 0 < s) (hu : 0 < u) :
    exp (2 * u) * (x ^ 2 + (y - s) ^ 2) - (x ^ 2 + (y + s) ^ 2) = (exp (2 * u) - 1) * (x ^ 2 + y ^ 2 + s ^ 2) - 2 * y * s * (exp (2 * u) + 1) := by
  ring

/-- For a cylinder of diameter p > 0 with a gap q > 0 to the plane, the squared height of the centre minus the squared radius equals q(q + p), the product of the heights of its lowest and highest points. -/
theorem centre_height_sq_sub_radius_sq_eq_bottom_mul_top (q p : ℝ) (hq : 0 < q) (hp : 0 < p) :
    (q + p / 2) ^ 2 - (p / 2) ^ 2 = q * (q + p) := by
  ring

end ACylinderOverAGroundedPlane
